import Mathlib

/-!
# Log-likelihood contributions of single readings near a step in threshold voltage

A threshold voltage is read once per sampling interval. The readings are independent and normal with standard deviation s > 0. Their mean is μ₀ up to an unknown change point and μ₁ = μ₀ + D afterwards, with both levels known and D > 0. The symbol d = D/s is the step in units of the standard deviation, so d·s = μ₁ − μ₀. The symbol z is a reading's deviation from its true mean, divided by s; in the theorems it is any real number.

A candidate change point assigns the wrong mean to each reading between it and the true change point. Each such reading contributes to the candidate's log-likelihood minus that of the true change point. This contribution is the squared deviation from the true mean minus the squared deviation from the wrong mean, divided by 2s². The theorems simplify it algebraically.
-/

open Real

namespace LogLikelihoodContributionsOfSingleReadings

/-- For a reading x = μ₁ + s·z taken after the true change but assigned the earlier mean μ₀, the contribution [(x − μ₁)² − (x − μ₀)²]/(2s²) to the log-likelihood difference equals −d²/2 − d·z. -/
theorem log_likelihood_contribution_of_reading_after_change (d s z : ℝ) (hd : 0 < d) (hs : 0 < s) :
    ((s * z) ^ 2 - (s * z + d * s) ^ 2) / (2 * s ^ 2) = (-d ^ 2) / 2 - d * z := by
  field_simp
  ring

/-- For a reading x = μ₀ + s·z taken before the true change but assigned the later mean μ₁, the contribution [(x − μ₀)² − (x − μ₁)²]/(2s²) to the log-likelihood difference equals −d²/2 + d·z. -/
theorem log_likelihood_contribution_of_reading_before_change (d s z : ℝ) (hd : 0 < d) (hs : 0 < s) :
    ((s * z) ^ 2 - (s * z - d * s) ^ 2) / (2 * s ^ 2) = (-d ^ 2) / 2 + d * z := by
  field_simp
  ring

end LogLikelihoodContributionsOfSingleReadings
